import Mathlib

/-!
# Bloch–Siegert shift: the resonance as a square, and weights for fitting √f

A spin ½ with Larmor frequency ω₀ is driven by an rf coil: H = (ħω₀/2)σz + ħΩ cos(ωt) σx, with Ω proportional to the current amplitude I. Shirley's expansion of the resonance for weak drive, ω_res ≈ ω₀ + Ω²/(4ω₀) + Ω⁴/(64ω₀³), is taken as given. To this order √f, with f = ω_res/2π, is linear in I² and can be fitted by weighted least squares. Each measured f has an independent error, propagated to √f to first order; each weight is the inverse of the resulting variance.

In the first theorem, t is the drive amplitude Ω and w0 is ω₀, both angular frequencies. In the second, pp is the measured resonance frequency f, d is its standard deviation, and deriv (fun pp ↦ √pp) pp is the derivative of √f with respect to f at the measured value.
-/

open Real

namespace BlochSiegertShiftTheResonanceAs

/-- For ω₀ > 0, the three terms ω₀ + Ω²/(4ω₀) + Ω⁴/(64ω₀³) of the expansion of the resonance frequency sum exactly to ω₀[1 + Ω²/(8ω₀²)]². -/
theorem three_term_resonance_expansion_eq_larmor_mul_square (t w0 : ℝ) (hw0 : 0 < w0) :
    w0 * (1 + t ^ 2 / (8 * w0 ^ 2)) ^ 2 = w0 + t ^ 2 / (4 * w0) + t ^ 4 / (64 * w0 ^ 3) := by
  field_simp
  ring

/-- For a frequency f > 0 with standard deviation d > 0, the least-squares weight of √f, the inverse square of its first-order error (√f)′·d, equals 4f/d². -/
theorem weight_of_sqrt_frequency_eq_four_mul_frequency_div_variance (d pp : ℝ) (hd : 0 < d) (hpp : 0 < pp) (hne : (deriv (fun pp ↦ √pp) pp * d) ^ 2 ≠ 0) :
    1 / (deriv (fun pp ↦ √pp) pp * d) ^ 2 = 4 * pp / d ^ 2 := by
  have hder : HasDerivAt (fun pp ↦ √pp) _ pp :=
    (hasDerivAt_id' _).sqrt (by positivity)
  rw [hder.deriv]
  field_simp
  rw [Real.sq_sqrt (by positivity)]
  ring

end BlochSiegertShiftTheResonanceAs
